import Mathlib

/-!
# Calculus steps for the aluminium dose in a regrown p⁺ silicon layer

An aluminium film on silicon is heated to form a uniform, silicon-saturated melt. On cooling along the liquidus to the eutectic temperature, the melt deposits an aluminium-doped silicon layer. Each sublayer keeps the solidus concentration with which it grew, and the solid is dilute in aluminium.

The variable f is the silicon weight fraction of the melt, fa is its value at the eutectic temperature, and log is the natural logarithm. The melt's silicon-to-aluminium mass ratio is g = f/(1 − f). The dose (aluminium atoms per unit area) is proportional to the integral of the solidus concentration with respect to g. If liquidus and solidus are both linear in temperature, this concentration is a constant plus a multiple of f − fa, so the dose involves integrals of 1/(1 − f)² and (f − fa)/(1 − f)² over f.
-/

open Real

namespace CalculusStepsForTheAluminiumDose

/-- For a silicon weight fraction f > 0 with f ≠ 1, the melt's silicon-to-aluminium mass ratio f/(1 − f) has derivative 1/(1 − f)² with respect to f. -/
theorem deriv_silicon_to_aluminium_mass_ratio (f : ℝ) (hf : 0 < f) (hne : 1 - f ≠ 0) (hne1 : (1 - f) ^ 2 ≠ 0) :
    deriv (fun f ↦ f / (1 - f)) f = 1 / (1 - f) ^ 2 := by
  have hder : HasDerivAt (fun f ↦ f / (1 - f)) _ f :=
    (hasDerivAt_id' _).fun_div ((hasDerivAt_id' _).const_sub 1) hne
  rw [hder.deriv]
  ring

/-- For silicon weight fractions f > 0 and fa > 0 with f ≠ 1, the derivative of (f − fa)/(1 − f) + log(1 − f) with respect to f is (f − fa)/(1 − f)². Up to a constant factor, this is the dose integrand from the linear part of the solidus concentration. -/
theorem antiderivative_of_linear_solidus_dose_term (f fa : ℝ) (hf : 0 < f) (hfa : 0 < fa) (hne : 1 - f ≠ 0) (hne1 : (1 - f) ^ 2 ≠ 0) :
    deriv (fun f ↦ (f - fa) / (1 - f) + log (1 - f)) f = (f - fa) / (1 - f) ^ 2 := by
  have hder : HasDerivAt (fun f ↦ (f - fa) / (1 - f) + log (1 - f)) _ f :=
    (((hasDerivAt_id' _).sub_const fa).fun_div ((hasDerivAt_id' _).const_sub 1) hne).fun_add (((hasDerivAt_id' _).const_sub 1).log hne)
  rw [hder.deriv]
  field_simp
  ring

end CalculusStepsForTheAluminiumDose
